import Mathlib

/-!
# Algebraic steps in the second-order energy of a dilute Fermi gas

Fermions of mass mm, half in each of two spin states, form a dilute gas at zero temperature. Opposite spins repel through a contact interaction with scattering length av. Here hb is ħ, kf the Fermi wave number, n = kf³/(3π²) the density, E_F = hb²·kf²/(2·mm) and x = kf·av. The zero-energy T matrix is gg = 4π·hb²·av/mm, and Sv = mm·Λ/(2π²·hb²), with wave-number cutoff Λ. Pairs scatter from wave vectors P±k to P±q; the theorems take P, k, q as real numbers (collinear case). The second-order energy density is a prefactor times a dimensionless principal-value integral J over three Fermi spheres. In J, z and w are the components of the vectors P+q and P−k along q−k, in units of kf. J reduces to the integrals A_j = ∫₀¹ zʲ·ln((1+z)/(1−z)) dz = (2/(j+1))·∫₀¹ (1−zʲ⁺¹)/(1−z²) dz.
-/

open Real

namespace AlgebraicStepsInTheSecondOrder

/-- For gg·Sv ≠ 1, the bare coupling g₀ = gg/(1 − gg·Sv) satisfies the Lippmann–Schwinger equation g₀ − g₀·Sv·gg = gg. -/
theorem bare_coupling_solves_lippmann_schwinger (gg Sv : ℝ) (hgg : 0 < gg) (hSv : 0 < Sv) (hne : 1 - gg * Sv ≠ 0) :
    gg / (1 - gg * Sv) - gg / (1 - gg * Sv) * Sv * gg = gg := by
  field_simp

/-- The first-order energy per particle, gg·n/4, equals (2/(3π))·x·E_F. -/
theorem first_order_energy_per_particle_in_fermi_units (av mm hb kf : ℝ) (hav : 0 < av) (hmm : 0 < mm) (hhb : 0 < hb) (hkf : 0 < kf) :
    4 * π * hb ^ 2 * av / mm * (kf ^ 3 / (3 * π ^ 2)) / 4 = 2 / (3 * π) * kf * av * hb ^ 2 * kf ^ 2 / (2 * mm) := by
  field_simp

/-- For collinear wave vectors, the kinetic energy gained in scattering from P ± k to P ± q, in units where hb²/mm = 1, is q² − k², independent of P. -/
theorem collinear_pair_excitation_energy_eq_relative_square_difference (q k P : ℝ) (hq : 0 < q) (hk : 0 < k) (hP : 0 < P) :
    ((P + q) ^ 2 + (P - q) ^ 2 - (P + k) ^ 2 - (P - k) ^ 2) / 2 = q ^ 2 - k ^ 2 := by
  ring

/-- For collinear wave vectors k₁ = P + k, k₂ = P − k and k₃ = P + q, the product (k₃ − k₁)(k₃ − k₂) equals the energy denominator q² − k². -/
theorem collinear_energy_denominator_factorizes (q k P : ℝ) (hq : 0 < q) (hk : 0 < k) (hP : 0 < P) :
    (P + q - (P + k)) * (P + q - (P - k)) = q ^ 2 - k ^ 2 := by
  ring

/-- The squared radius 1 − w² of the slice of the unit Fermi sphere at height w equals (z − w)(z + w) + 1 − z², stated for z > 0. -/
theorem fermi_sphere_slice_radius_sq_decomposition (z w : ℝ) (hz : 0 < z) :
    (z - w) * (z + w) + 1 - z ^ 2 = 1 - w ^ 2 := by
  ring

/-- For positive z ≠ 1, the rational integrand (1 − z⁵)/(1 − z²) of A₄ equals z + z³ + 1/(1 + z). -/
theorem a4_integrand_partial_fractions (z : ℝ) (hz : 0 < z) (hne : 1 - z ^ 2 ≠ 0) :
    (1 - z ^ 5) / (1 - z ^ 2) = z + z ^ 3 + 1 / (1 + z) := by
  field_simp
  ring

/-- For positive z ≠ 1, the rational integrand (1 − z⁷)/(1 − z²) of A₆ equals z + z³ + z⁵ + 1/(1 + z). -/
theorem a6_integrand_partial_fractions (z : ℝ) (hz : 0 < z) (hne : 1 - z ^ 2 ≠ 0) :
    (1 - z ^ 7) / (1 - z ^ 2) = z + z ^ 3 + z ^ 5 + 1 / (1 + z) := by
  field_simp
  ring

/-- The prefactor 2·mm·gg²·kf⁷/((2π)⁹·hb²) of J in the second-order energy density, divided by the density n, equals 3·x²·E_F/(8π⁵). -/
theorem second_order_prefactor_per_particle_in_fermi_units (av mm hb kf : ℝ) (hav : 0 < av) (hmm : 0 < mm) (hhb : 0 < hb) (hkf : 0 < kf) :
    2 * mm * (4 * π * hb ^ 2 * av / mm) ^ 2 * kf ^ 7 / ((2 * π) ^ 9 * hb ^ 2) / (kf ^ 3 / (3 * π ^ 2)) = 3 * (kf * av) ^ 2 * (hb ^ 2 * kf ^ 2 / (2 * mm)) / (8 * π ^ 5) := by
  field_simp
  ring

end AlgebraicStepsInTheSecondOrder
